import Mathlib

/-!
# Spin–orbit multiplets: the Landé interval rule and level energies

Two angular momenta with quantum numbers b and c (ħ = 1) couple to a total a, running from b−c to b+c in unit steps (taking b ≥ c). The Hamiltonian is H = A b·c, with A > 0. The level energy in units of A is taken as ⟨b·c⟩ = −X/2, where X = b(b+1) + c(c+1) − a(a+1). The variable bc denotes ⟨b·c⟩, whereas b * c is the ordinary product. Further, k counts steps from an end level, m = a − b, and cs is cos θ = (P² − B² − C²)/(2BC), with P = a+1/2, B = b+1/2, C = c+1/2. At high temperature T the thermal mean energy is taken as U ≈ −A² b(b+1)c(c+1)/(3 kB T), with kB Boltzmann's constant. The theorems are algebraic identities in real variables.
-/

open Real

namespace SpinOrbitMultipletsTheLandInterval

/-- The value of ⟨b·c⟩ at total angular momentum a exceeds its value at a − 1 by a, so the gap between these levels is A a. -/
theorem lande_interval_rule (a b c X bc : ℝ) (ha : 0 < a) (hb : 0 < b) (hc : 0 < c)
    (eX : X = b * (b + 1) + c * (c + 1) - a * (a + 1)) (ebc : bc = (-X) / 2) :
    bc - (-(b * (b + 1) + c * (c + 1) - (a - 1) * (a - 1 + 1))) / 2 = a := by
  subst ebc eX
  ring

/-- The level a = b − c has energy −c(b+1) in units of A. -/
theorem bottom_level_energy (b c : ℝ) (hb : 0 < b) (hc : 0 < c) :
    (-(b * (b + 1) + c * (c + 1) - (b - c) * (b - c + 1))) / 2 = (-c) * (b + 1) := by
  ring

/-- The level a = b + c has an energy, in units of A, equal to the product of the quantum numbers b and c. -/
theorem top_level_energy (b c : ℝ) (hb : 0 < b) (hc : 0 < c) :
    (-(b * (b + 1) + c * (c + 1) - (b + c) * (b + c + 1))) / 2 = b * c := by
  ring

/-- The level a = b − c + k lies above the level a = b − c by k(b−c+1) + k(k−1)/2 in units of A. -/
theorem energy_distance_from_bottom_level (b c k : ℝ) (hb : 0 < b) (hc : 0 < c) :
    (-(b * (b + 1) + c * (c + 1) - (b - c + k) * (b - c + k + 1))) / 2 - (-(b * (b + 1) + c * (c + 1) - (b - c) * (b - c + 1))) / 2 = k * (b - c + 1) + k * (k - 1) / 2 := by
  ring

/-- The level a = b + c − k lies below the level a = b + c by k(b+c) − k(k−1)/2 in units of A. -/
theorem energy_distance_from_top_level (b c k : ℝ) (hb : 0 < b) (hc : 0 < c) :
    (-(b * (b + 1) + c * (c + 1) - (b + c) * (b + c + 1))) / 2 - (-(b * (b + 1) + c * (c + 1) - (b + c - k) * (b + c - k + 1))) / 2 = k * (b + c) - k * (k - 1) / 2 := by
  ring

/-- The energy of the level a = b + m, in units of A, is exactly the ladder term (b+1/2)m plus the term [m² − c(c+1)]/2, which does not depend on b. -/
theorem level_energy_as_ladder_plus_correction (b c m : ℝ) (hb : 0 < b) (hc : 0 < c) :
    (-(b * (b + 1) + c * (c + 1) - (b + m) * (b + m + 1))) / 2 = (b + 1 / 2) * m + (m ^ 2 - c * (c + 1)) / 2 := by
  ring

/-- In terms of the angle θ, ⟨b·c⟩ is exactly (b+1/2)(c+1/2) cos θ + 1/8. -/
theorem scalar_product_in_terms_of_coupling_angle (a b c X bc cs : ℝ) (ha : 0 < a) (hb : 0 < b) (hc : 0 < c)
    (eX : X = b * (b + 1) + c * (c + 1) - a * (a + 1)) (ebc : bc = (-X) / 2)
    (ecs : cs = ((a + 1 / 2) ^ 2 - (b + 1 / 2) ^ 2 - (c + 1 / 2) ^ 2) / (2 * (b + 1 / 2) * (c + 1 / 2))) :
    bc = (b + 1 / 2) * (c + 1 / 2) * cs + 1 / 8 := by
  subst ecs ebc eX
  field_simp
  ring

/-- The coefficient b(b+1)c(c+1)/3 of the high-temperature law, divided by the magnitude c(b+1) of the ground energy in units of A, equals b(c+1)/3. This quotient is the value of kB T/A at which the extrapolated law meets the ground energy. -/
theorem hot_law_crossover_temperature (b c : ℝ) (hb : 0 < b) (hc : 0 < c) :
    b * (b + 1) * c * (c + 1) / (3 * c * (b + 1)) = b * (c + 1) / 3 := by
  field_simp

end SpinOrbitMultipletsTheLandInterval
